import Mathlib

/-!
# Back-interface traps and the subthreshold swing of a fully depleted film

A fully depleted germanium-on-insulator transistor conducts at its front surface, with current proportional to exp(qψ_f/kT), where ψ_f is the front potential. Mobile charge is neglected, the substrate voltage is fixed, and the traps are uniform in energy and in equilibrium with a fixed Fermi level. All capacitances are per unit area: s is the film capacitance (permittivity over thickness), b the buried-insulator capacitance, and r the back-trap capacitance q²D_b, with q the elementary charge and D_b the back trap density per area and energy.

Charge balance at both surfaces gives the swing S = ln(10)(kT/q)[1 + (C_itf + C)/C_ox], with front-trap capacitance C_itf and gate-insulator capacitance C_ox. Here C = s(b + r)/(s + b + r) is s in series with the parallel pair b + r. The coupling ratio s/(s + b + r) is the fraction of a front potential step reaching the back surface.
-/

open Real

namespace BackInterfaceTrapsAndTheSubthreshold

/-- For positive s, b and r, the derivative of the series capacitance s(b + r)/(s + b + r) with respect to the back-trap capacitance r is the square of the coupling ratio s/(s + b + r). -/
theorem series_capacitance_deriv_back_traps_eq_coupling_sq (s b r : ℝ) (hs : 0 < s) (hb : 0 < b) (hr : 0 < r) :
    deriv (fun r ↦ s * (b + r) / (s + b + r)) r = (s / (s + b + r)) ^ 2 := by
  have hder : HasDerivAt (fun r ↦ s * (b + r) / (s + b + r)) _ r :=
    (((hasDerivAt_id' _).const_add b).const_mul s).fun_div ((hasDerivAt_id' _).const_add (s + b)) (by positivity)
  rw [hder.deriv]
  field_simp
  ring

/-- For positive s, b and r, the series capacitance with back traps exceeds its value without them by the back-trap capacitance r times the product of the coupling ratios without traps, s/(s + b), and with traps, s/(s + b + r). -/
theorem series_capacitance_increase_from_back_traps (s b r : ℝ) (hs : 0 < s) (hb : 0 < b) (hr : 0 < r) :
    s * (b + r) / (s + b + r) - s * b / (s + b) = r * (s / (s + b)) * (s / (s + b + r)) := by
  field_simp
  ring

end BackInterfaceTrapsAndTheSubthreshold
